import Mathlib

/-!
# Sinking menisci in evaporating vias

Identical straight holes in a wafer, closed at the floor and full at time 0, lose liquid by evaporation alone. Dilute vapour diffuses steadily through each hole and a still gas layer above the wafer; spreading resistance at the mouths is neglected. The menisci are flat, and the temperature is constant.

At time tt, zt is the depth of the menisci below the mouths. K = D (c_sat − c_inf)/ρ, with vapour diffusivity D, liquid density ρ, and vapour densities c_sat at the menisci and c_inf at the top of the layer. The length b = f δ is the open-area fraction f of the wafer times the layer thickness δ.

One odd hole starts with its meniscus at depth g0. It has the same vapour density at its mouth as the others and doesn't alter it. Its meniscus is at depth √(zt² + g0²).
-/

open Real

namespace SinkingMenisciInEvaporatingVias

/-- The meniscus depth √(b² + 2 K tt) − b of the initially full holes has the time derivative K/(zt + b). -/
theorem meniscus_speed_of_initially_full_holes (K tt b zt : ℝ) (hK : 0 < K) (htt : 0 < tt) (hb : 0 < b) (hne : zt + b ≠ 0)
    (ezt : zt = √(b ^ 2 + 2 * K * tt) - b) :
    deriv (fun tt ↦ √(b ^ 2 + 2 * K * tt) - b) tt = K / (zt + b) := by
  subst ezt
  have hder : HasDerivAt (fun tt ↦ √(b ^ 2 + 2 * K * tt) - b) _ tt :=
    ((((hasDerivAt_id' _).const_mul (2 * K)).const_add (b ^ 2)).sqrt (by positivity)).sub_const b
  rw [hder.deriv]
  ring

/-- The meniscus depth √(zt² + g0²) of the odd hole, with zt changing in time as √(b² + 2 K tt) − b, has the time derivative K zt/((zt + b) √(zt² + g0²)). -/
theorem meniscus_speed_of_odd_hole (K tt b g0 zt : ℝ) (hK : 0 < K) (htt : 0 < tt) (hb : 0 < b) (hg0 : 0 < g0)
    (hne : (zt + b) * √(zt ^ 2 + g0 ^ 2) ≠ 0) (ezt : zt = √(b ^ 2 + 2 * K * tt) - b) :
    deriv (fun tt ↦ √((√(b ^ 2 + 2 * K * tt) - b) ^ 2 + g0 ^ 2)) tt = K * zt / ((zt + b) * √(zt ^ 2 + g0 ^ 2)) := by
  subst ezt
  have hder : HasDerivAt (fun tt ↦ √((√(b ^ 2 + 2 * K * tt) - b) ^ 2 + g0 ^ 2)) _ tt :=
    (((((((hasDerivAt_id' _).const_mul (2 * K)).const_add (b ^ 2)).sqrt (by positivity)).sub_const b).fun_pow 2).add_const (g0 ^ 2)).sqrt (by positivity)
  rw [hder.deriv]
  ring

end SinkingMenisciInEvaporatingVias
